import Mathlib

/-!
# Capture of dissolved copper at a spherical oxide precipitate

Copper dissolved in silicon diffuses to a spherical oxide precipitate of fixed radius r0 and crosses its interface. The excess is the concentration minus its value at zero net exchange. Diffusion is steady and free of drift, with constant coefficient D. The net flux into the precipitate is ks times the surface excess.

K is the current into the precipitate divided by the distant excess. gD is the current divided by the difference between distant and surface excess, and gs is the current divided by the surface excess. r is the distance from the precipitate's centre. pervol is K / r0³, proportional to the gettering rate at fixed total precipitate volume.

The last theorem concerns time-dependent diffusion in a sealed spherical cell around a precipitate: y is r divided by the cell radius, and q is the dimensionless wave number of a decaying mode.
-/

open Real

namespace CaptureOfDissolvedCopperAtA

/-- The diffusion conductance gD and the reaction conductance gs, combined in series, give the capture coefficient K = 4πD·r0 / (1 + D/(ks·r0)). -/
theorem capture_coefficient_eq_series_conductance (r0 D ks K gD gs : ℝ) (hr0 : 0 < r0) (hD : 0 < D) (hks : 0 < ks)
    (eK : K = 4 * π * D * r0 / (1 + D / (ks * r0))) (egD : gD = 4 * π * D * r0)
    (egs : gs = 4 * π * r0 ^ 2 * ks) :
    gD * gs / (gD + gs) = K := by
  subst egs egD eK
  field_simp
  ring

/-- The logarithmic derivative of the capture coefficient with respect to the precipitate radius, d ln K / d ln r0 at fixed D and ks, is 1 + 1/(1 + ks·r0/D). -/
theorem capture_coefficient_log_slope_in_radius (r0 D ks : ℝ) (hr0 : 0 < r0) (hD : 0 < D) (hks : 0 < ks) :
    r0 * deriv (fun r0 ↦ log (4 * π * D * r0 / (1 + D / (ks * r0)))) r0 = 1 + 1 / (1 + ks * r0 / D) := by
  have hder : HasDerivAt (fun r0 ↦ log (4 * π * D * r0 / (1 + D / (ks * r0)))) _ r0 :=
    (((hasDerivAt_id' _).const_mul (4 * π * D)).fun_div (((hasDerivAt_const _ D).fun_div ((hasDerivAt_id' _).const_mul ks) (by positivity)).const_add 1) (by positivity)).log (by positivity)
  rw [hder.deriv]
  field_simp
  ring

/-- For the excess profile 1 − r0²·ks/((D + ks·r0)·r), in units of the distant excess, the diffusive flux into the precipitate at r0 equals the reaction flux there. -/
theorem excess_profile_satisfies_surface_condition (r0 D ks : ℝ) (hr0 : 0 < r0) (hD : 0 < D) (hks : 0 < ks) :
    D * deriv (fun r ↦ 1 - r0 ^ 2 * ks / ((D + ks * r0) * r)) r0 = ks * (1 - r0 ^ 2 * ks / ((D + ks * r0) * r0)) := by
  have hder : HasDerivAt (fun r ↦ 1 - r0 ^ 2 * ks / ((D + ks * r0) * r)) _ r0 :=
    ((hasDerivAt_const _ (r0 ^ 2 * ks)).fun_div ((hasDerivAt_id' _).const_mul (D + ks * r0)) (by positivity)).const_sub 1
  rw [hder.deriv]
  field_simp
  ring

/-- For the same excess profile, the inward diffusion current through a sphere of any radius r, per unit of distant excess, equals the capture coefficient K. -/
theorem diffusion_current_eq_capture_coefficient (r r0 D ks K : ℝ) (hr : 0 < r) (hr0 : 0 < r0) (hD : 0 < D) (hks : 0 < ks)
    (eK : K = 4 * π * D * r0 / (1 + D / (ks * r0))) :
    4 * π * r ^ 2 * D * deriv (fun r ↦ 1 - r0 ^ 2 * ks / ((D + ks * r0) * r)) r = K := by
  subst eK
  have hder : HasDerivAt (fun r ↦ 1 - r0 ^ 2 * ks / ((D + ks * r0) * r)) _ r :=
    ((hasDerivAt_const _ (r0 ^ 2 * ks)).fun_div ((hasDerivAt_id' _).const_mul (D + ks * r0)) (by positivity)).const_sub 1
  rw [hder.deriv]
  field_simp
  ring

/-- Halving the precipitate radius multiplies K / r0³, and with it the gettering rate at fixed total precipitate volume, by 4(1 + x)/(2 + x). Here x = ks·r0/D refers to the original radius. -/
theorem gettering_rate_ratio_on_halving_radius (r0 D ks K pervol : ℝ) (hr0 : 0 < r0) (hD : 0 < D) (hks : 0 < ks)
    (eK : K = 4 * π * D * r0 / (1 + D / (ks * r0))) (epervol : pervol = K / r0 ^ 3) :
    4 * π * D * (r0 / 2) / (1 + D / (ks * (r0 / 2))) / (r0 / 2) ^ 3 / pervol = 4 * (1 + ks * r0 / D) / (2 + ks * r0 / D) := by
  subst epervol eK
  field_simp
  ring

/-- The mode (q·cos(q(1 − y)) − sin(q(1 − y)))/y has zero slope at the cell's outer boundary y = 1, so no copper diffuses across it. -/
theorem cell_mode_has_zero_slope_at_outer_boundary (q : ℝ) (hq : 0 < q) :
    deriv (fun y ↦ (q * cos (q * (1 - y)) - sin (q * (1 - y))) / y) 1 = 0 := by
  have hder : HasDerivAt (fun y ↦ (q * cos (q * (1 - y)) - sin (q * (1 - y))) / y) _ 1 :=
    (((((hasDerivAt_id' _).const_sub 1).const_mul q).cos.const_mul q).fun_sub (((hasDerivAt_id' _).const_sub 1).const_mul q).sin).fun_div (hasDerivAt_id' _) (by positivity)
  rw [hder.deriv]
  norm_num

end CaptureOfDissolvedCopperAtA
